import Mathlib

/-!
# Oxidising phase shifter: line width and first interface correction

Coherent light of vacuum wavenumber κ passes at normal incidence from a substrate through a phase-shifter film into air (index 1). Interfaces are flat and sharp. Oxidation consumes a depth Xv of film and leaves oxide of thickness gv·Xv, where gv is the growth ratio. A line of film has initial width wv. Nv and Mv are the refractive indices of film and oxide, complex in general but real and positive in the theorems.

Seen from inside the oxide, the amplitude reflection coefficients are a = (Mv−Nv)/(Mv+Nv) at the film and b = (Mv−1)/(Mv+1) at the air. The drift is the change in the logarithm of the transmitted field, taken relative to bare substrate. Propagation alone gives the drift iκ·Xv·[gv(Mv−1)−(Nv−1)]. To first order in Xv, neglecting the substrate echo, the oxide's two faces add the correction iκ·Xv·gv(Mv−1)(Mv−Nv)/(Nv+1).
-/

open Real

namespace OxidisingPhaseShifterLineWidthAnd

/-- If each of a line's two sidewalls recedes by Xv and gains oxide of thickness gv·Xv, the outer width changes by 2(gv−1)·Xv. -/
theorem line_width_change_from_sidewall_oxidation (gv Xv wv : ℝ) (hgv : 0 < gv) (hXv : 0 < Xv) (hwv : 0 < wv) :
    wv - 2 * Xv + 2 * gv * Xv - wv = 2 * (gv - 1) * Xv := by
  ring

/-- For real positive indices, the reflection coefficients a and b at the oxide's two faces satisfy 1−ab = 2Mv(Nv+1)/((Mv+Nv)(Mv+1)). -/
theorem one_minus_product_of_oxide_reflection_coefficients (Nv Mv : ℝ) (hNv : 0 < Nv) (hMv : 0 < Mv) :
    1 - (Mv - Nv) * (Mv - 1) / ((Mv + Nv) * (Mv + 1)) = 2 * Mv * (Nv + 1) / ((Mv + Nv) * (Mv + 1)) := by
  field_simp
  ring

/-- For real positive indices, the coefficients of iκ·Xv in the propagation drift and in the first interface correction add up to gv(Mv²−1)/(Nv+1) − (Nv−1). -/
theorem sum_of_path_and_interface_drift_coefficients (Nv Mv gv : ℝ) (hNv : 0 < Nv) (hMv : 0 < Mv) (hgv : 0 < gv) :
    gv * (Mv - 1) - (Nv - 1) + gv * (Mv - 1) * (Mv - Nv) / (Nv + 1) = gv * (Mv ^ 2 - 1) / (Nv + 1) - (Nv - 1) := by
  field_simp
  ring

end OxidisingPhaseShifterLineWidthAnd
